import Mathlib

/-!
# Apparent heat of solution of a III-V compound in a III-rich melt

A solid compound III-V, containing one mole of each element per mole, is in equilibrium with a melt rich in element III at temperature t and fixed pressure. The melt is a regular solution with excess Gibbs energy w·x·(1 − x) per mole of atoms, where x is the mole fraction of V and w > 0 is either constant or replaced by a − b·t with constants a, b > 0. The compound melts at tm with a temperature-independent entropy of fusion s per mole of compound, and r is the gas constant. In the dilute limit the solubility, as a mole fraction of V, is x₀ = exp(−(s·(tm − t) + w/2)/(r·t))/4. The apparent heat of solution per mole of compound is r·t²·d(ln x₀)/dt, which equals −r·d(ln x₀)/d(1/t).
-/

open Real

namespace ApparentHeatOfSolutionOfA

/-- For constant w, the apparent heat of solution obtained from the dilute solubility is the heat of fusion s·tm plus w/2. -/
theorem apparent_heat_of_solution_eq_heat_of_fusion_add_half_w (r t tm s w : ℝ) (hr : 0 < r) (ht : 0 < t) (htm : 0 < tm) (hs : 0 < s) (hw : 0 < w) :
    r * t ^ 2 * deriv (fun t ↦ log (exp (s / r) * exp ((-(s * tm + w / 2)) / (r * t)) / 4)) t = s * tm + w / 2 := by
  have hder : HasDerivAt (fun t ↦ log (exp (s / r) * exp ((-(s * tm + w / 2)) / (r * t)) / 4)) _ t :=
    ((((hasDerivAt_const _ (-(s * tm + w / 2))).fun_div ((hasDerivAt_id' _).const_mul r) (by positivity)).exp.const_mul (exp (s / r))).div_const 4).log (by positivity)
  rw [hder.deriv]
  field_simp
  ring

/-- If the interaction parameter is a − b·t, the apparent heat of solution obtained from the dilute solubility is the heat of fusion s·tm plus a/2. -/
theorem apparent_heat_of_solution_of_linear_interaction (r t tm s a b : ℝ) (hr : 0 < r) (ht : 0 < t) (htm : 0 < tm) (hs : 0 < s) (ha : 0 < a)
    (hb : 0 < b) :
    r * t ^ 2 * deriv (fun t ↦ log (exp ((-(s * (tm - t) + (a - b * t) / 2)) / (r * t)) / 4)) t = s * tm + a / 2 := by
  have hder : HasDerivAt (fun t ↦ log (exp ((-(s * (tm - t) + (a - b * t) / 2)) / (r * t)) / 4)) _ t :=
    ((((((hasDerivAt_id' _).const_sub tm).const_mul s).fun_add ((((hasDerivAt_id' _).const_mul b).const_sub a).div_const 2)).fun_neg.fun_div ((hasDerivAt_id' _).const_mul r) (by positivity)).exp.div_const 4).log (by positivity)
  rw [hder.deriv]
  field_simp
  ring

end ApparentHeatOfSolutionOfA
